import Mathlib

/-!
# Second harmonic of the density of an electron gas in a periodic potential

An electron gas in equilibrium feels the potential energy 2s·cos(qx). Its density is n₀ + 2·sol1·cos(qx) + 2·sol2·cos(2qx) + …, each harmonic to leading order in s.

Plane waves with x-wavenumbers t − q, t, t + q and equal transverse momenta have kinetic energies ea, eb, ec and occupations fa, fb, fc; dab, dbc, dac are the occupation's first divided differences in energy, dabc the second.

The ideal gas has linear responses xa = −ca at q and xb = −cb at 2q; c2 is its second-harmonic coefficient (sol2/s² without interactions). Interacting electrons respond as an ideal gas to the sum of external, Hartree and local exchange-correlation potentials. With exchange-correlation free-energy density φ(n), wa and wb are the Coulomb interaction at q and 2q plus φ″(n₀), and Kk = φ‴(n₀). The dielectric functions are epa = 1 − wa·xa and epb = 1 − wb·xb.
-/

open Real

namespace SecondHarmonicOfTheDensityOf

/-- For three distinct positive energies with positive occupations, the second divided difference dabc times ea + ec − 2·eb equals the combination 2·dac − dab − dbc of first divided differences. -/
theorem second_divided_difference_from_first_differences (ea eb ec fa fb fc dab dbc dabc dac : ℝ) (hea : 0 < ea) (heb : 0 < eb) (hec : 0 < ec)
    (hfa : 0 < fa) (hfb : 0 < fb) (hfc : 0 < fc) (hne : ea - eb ≠ 0) (hne1 : eb - ec ≠ 0)
    (hne2 : ec - ea ≠ 0) (hne3 : ea - ec ≠ 0) (edab : dab = (fa - fb) / (ea - eb))
    (edbc : dbc = (fb - fc) / (eb - ec)) (edabc : dabc = (dbc - dab) / (ec - ea))
    (edac : dac = (fa - fc) / (ea - ec)) :
    (ea + ec - 2 * eb) * dabc = 2 * dac - dab - dbc := by
  subst edac edabc edbc edab
  field_simp
  ring

/-- The squares of the wavenumbers t − q and t + q, added together, exceed twice the square of t by 2q², whatever t is. -/
theorem second_difference_of_squared_wavenumbers (q t : ℝ) (hq : 0 < q) :
    (t - q) ^ 2 + (t + q) ^ 2 - 2 * t ^ 2 = 2 * q ^ 2 := by
  ring

/-- For positive s and wa, negative xa and nonzero epa, the screened first harmonic sol1 = xa·s/epa satisfies the self-consistency equation: it equals the ideal linear response xa times the total potential s + wa·sol1 at q. -/
theorem screened_first_harmonic_solves_self_consistency (s wa ca xa epa sol1 : ℝ) (hs : 0 < s) (hwa : 0 < wa) (hca : 0 < ca) (hne : epa ≠ 0)
    (exa : xa = -ca) (eepa : epa = 1 - wa * xa) (esol1 : sol1 = xa * s / epa) :
    sol1 = xa * (s + wa * sol1) := by
  subst esol1 eepa exa
  grind

/-- For positive s, wa, wb, Kk and c2, negative xa and xb, and nonzero epa and epb, take sol1 = xa·s/epa and sol2 = (c2 + Kk·xa²·xb/2)·s²/(epa²·epb). Then sol2 equals xb times the total potential wb·sol2 + Kk·sol1²/2 at 2q, plus c2 times the square of the total potential s + wa·sol1 at q. -/
theorem screened_second_harmonic_solves_self_consistency (s wa wb Kk ca cb c2 xa epa sol1 xb epb sol2 : ℝ) (hs : 0 < s) (hwa : 0 < wa)
    (hwb : 0 < wb) (hKk : 0 < Kk) (hca : 0 < ca) (hcb : 0 < cb) (hc2 : 0 < c2)
    (hne : epa ≠ 0) (hne1 : epa ^ 2 * epb ≠ 0) (exa : xa = -ca) (eepa : epa = 1 - wa * xa)
    (esol1 : sol1 = xa * s / epa) (exb : xb = -cb) (eepb : epb = 1 - wb * xb)
    (esol2 : sol2 = (c2 + Kk * xa ^ 2 * xb / 2) * s ^ 2 / (epa ^ 2 * epb)) :
    sol2 = xb * (wb * sol2 + Kk * sol1 ^ 2 / 2) + c2 * (s + wa * sol1) ^ 2 := by
  subst esol2 eepb exb esol1 eepa exa
  grind

end SecondHarmonicOfTheDensityOf
